import Mathlib

/-!
# Counting the variational parameters of a Slater determinant

Orbital rotations generate the trial Slater determinants, and redundant rotations leave the state unchanged. The number of variational parameters is the number of real rotation parameters minus the redundant ones. A block of k orbitals is taken to have k² unitary or k(k − 1)/2 real orthogonal rotation parameters.

For a general complex determinant, MM counts spin orbitals and NN electrons. For real restricted Hartree–Fock (RHF), MM counts spatial orbitals and NN doubly occupied ones. In both cases, rotations within the occupied or virtual block are redundant.

For real high-spin restricted open-shell Hartree–Fock (ROHF), ka, kb and kc count closed, open and virtual spatial orbitals, and rotations within each block are redundant. The corresponding real unrestricted Hartree–Fock (UHF) state has ka + kb α electrons and ka β electrons, whose orbitals rotate independently.

The theorems are algebraic identities, with these counts treated as positive reals.
-/

open Real

namespace CountingTheVariationalParametersOfA

/-- For NN electrons in MM spin orbitals, the MM² unitary rotation parameters minus the NN² occupied–occupied and (MM − NN)² virtual–virtual ones equal 2·NN·(MM − NN). -/
theorem complex_determinant_parameter_count (MM NN : ℝ) (hMM : 0 < MM) (hNN : 0 < NN) :
    MM ^ 2 - NN ^ 2 - (MM - NN) ^ 2 = 2 * NN * (MM - NN) := by
  ring

/-- For MM spatial orbitals of which NN are doubly occupied, the MM(MM − 1)/2 real rotation parameters minus those within the occupied block and within the virtual block equal NN·(MM − NN). -/
theorem real_rhf_parameter_count (MM NN : ℝ) (hMM : 0 < MM) (hNN : 0 < NN) :
    MM * (MM - 1) / 2 - NN * (NN - 1) / 2 - (MM - NN) * (MM - NN - 1) / 2 = NN * (MM - NN) := by
  ring

/-- For ka closed, kb open and kc virtual orbitals, the number of real rotation parameters minus those within each of the three blocks equals ka·kb + ka·kc + kb·kc. -/
theorem real_rohf_parameter_count (ka kb kc : ℝ) (hka : 0 < ka) (hkb : 0 < kb) (hkc : 0 < kc) :
    (ka + kb + kc) * (ka + kb + kc - 1) / 2 - ka * (ka - 1) / 2 - kb * (kb - 1) / 2 - kc * (kc - 1) / 2 = ka * kb + ka * kc + kb * kc := by
  ring

/-- The UHF parameter count, (ka + kb)·kc for spin α plus ka·(kb + kc) for spin β, exceeds the ROHF count ka·kb + ka·kc + kb·kc by ka·kc, the number of closed–virtual orbital pairs. -/
theorem uhf_minus_rohf_count_eq_closed_times_virtual (ka kb kc : ℝ) (hka : 0 < ka) (hkb : 0 < kb) (hkc : 0 < kc) :
    (ka + kb) * kc + ka * (kb + kc) - (ka * kb + ka * kc + kb * kc) = ka * kc := by
  ring

end CountingTheVariationalParametersOfA
